import Mathlib

/-!
# Two-site Hubbard model: UHF energy and the two branches of the correlation energy

Two electrons of opposite spin occupy equivalent sites a, b with orthonormal orbitals, zero site energy, hopping matrix element −t (t > 0) and on-site repulsion U > 0. The orbitals g, u = (a ± b)/√2 have one-electron energies −t and t; their Coulomb and exchange integrals all equal U/2. An unrestricted Hartree–Fock (UHF) determinant has orbitals cos(th)·g ± sin(th)·u, with mixing angle th. The spin-up amplitudes on a and b are ua and ub, interchanged for spin down; Esite is the determinant's energy in the site basis.

The correlation energy is the exact ground energy U/2 − √(U²/4 + 4t²) minus the lowest UHF energy, taken as −2t + U/2 (restricted solution) for U ≤ 2t and −2t²/U for U ≥ 2t. Ec1 and Ec2 are the respective resulting expressions; U = 2t is the Coulson–Fischer point.
-/

open Real

namespace TwoSiteHubbardModelUhfEnergy

/-- For every mixing angle th, the UHF energy written with the one-electron energies and the Coulomb and exchange integrals of g and u equals the site-basis energy −4t·ua·ub + 2U·ua²·ub². -/
theorem uhf_energy_orbital_basis_eq_site_basis (t U th ua ub Esite : ℝ) (ht : 0 < t) (hU : 0 < U) (eua : ua = (cos th + sin th) / √2)
    (eub : ub = (cos th - sin th) / √2)
    (eEsite : Esite = (-4) * t * ua * ub + 2 * U * ua ^ 2 * ub ^ 2) :
    2 * (cos th) ^ 2 * (-t) + 2 * (sin th) ^ 2 * t + (cos th) ^ 4 * (U / 2) + (sin th) ^ 4 * (U / 2) + 2 * (sin th) ^ 2 * (cos th) ^ 2 * (U / 2 - 2 * (U / 2)) = Esite := by
  subst eEsite eub eua
  grind

/-- For all positive t and U, the correlation energy expression Ec2 of the broken-symmetry branch minus the expression Ec1 of the restricted branch equals (U − 2t)²/(2U). -/
theorem correlation_energy_branch_difference (t U Ec1 Ec2 : ℝ) (ht : 0 < t) (hU : 0 < U)
    (eEc1 : Ec1 = 2 * t - √(U ^ 2 / 4 + 4 * t ^ 2))
    (eEc2 : Ec2 = U / 2 - √(U ^ 2 / 4 + 4 * t ^ 2) + 2 * t ^ 2 / U) :
    Ec2 - Ec1 = (U - 2 * t) ^ 2 / (2 * U) := by
  subst eEc2 eEc1
  field_simp
  ring

end TwoSiteHubbardModelUhfEnergy
